import Mathlib

/-!
# Critical drying distance between two hydrophobic disks in water

Two rigid, smooth, coaxial hydrophobic disks of radius Rr, a distance Dd apart, lie in water at pressure pvs+dps; pvs is the vapour's pressure. The gap holds liquid, or vapour within a cylindrical interface pinned to the rims. Bulk phases contribute −pressure×volume to the grand potential, interfaces tension×area.

Vt is the total fluid volume, gs the liquid–vapour tension, gsl the solid–liquid tension, and cs = −cos θ, with θ > 90° the contact angle through the liquid. Young's equation makes the solid–vapour tension gsl−gs·cs. Oml and Omv are the grand potentials with liquid and vapour in the gap, respectively, omitting surfaces wet in both states. Dcs = 2·gs·cs/(dps+2·gs/Rr) is the critical drying distance.

For dps = 0, an interface free to curve is a catenoid of neck radius a, with xx = Dd/(2a) and Dd/Rr = 2·xx/cosh xx.
-/

open Real

namespace CriticalDryingDistanceBetweenTwoHydrophobic

/-- The grand potential of the vapour-filled gap minus that of the liquid-filled gap is the sum of the pressure work π·Rr²·Dd·dps, the change −2π·Rr²·gs·cs at the two inner faces, and the cost 2π·Rr·Dd·gs of the cylindrical interface. -/
theorem grand_potential_change_on_drying (gs Rr Dd dps pvs Vt gsl cs Oml Omv : ℝ) (hgs : 0 < gs) (hRr : 0 < Rr) (hDd : 0 < Dd)
    (hdps : 0 < dps) (hpvs : 0 < pvs) (hVt : 0 < Vt) (hgsl : 0 < gsl) (hcs : 0 < cs)
    (eOml : Oml = (-(pvs + dps)) * Vt + 2 * π * Rr ^ 2 * gsl)
    (eOmv : Omv = (-(pvs + dps)) * (Vt - π * Rr ^ 2 * Dd) - pvs * π * Rr ^ 2 * Dd + 2 * π * Rr ^ 2 * (gsl - gs * cs) + 2 * π * Rr * Dd * gs) :
    Omv - Oml = π * Rr ^ 2 * Dd * dps - 2 * π * Rr ^ 2 * gs * cs + 2 * π * Rr * Dd * gs := by
  subst eOmv eOml
  ring

/-- When the disks are the critical distance Dcs apart, the vapour-filled and liquid-filled gaps have the same grand potential. -/
theorem grand_potentials_equal_at_critical_distance (gs Rr dps pvs Vt gsl cs Dcs Oml : ℝ) (hgs : 0 < gs) (hRr : 0 < Rr) (hdps : 0 < dps)
    (hpvs : 0 < pvs) (hVt : 0 < Vt) (hgsl : 0 < gsl) (hcs : 0 < cs)
    (eDcs : Dcs = 2 * gs * cs / (dps + 2 * gs / Rr))
    (eOml : Oml = (-(pvs + dps)) * Vt + 2 * π * Rr ^ 2 * gsl) :
    (-(pvs + dps)) * (Vt - π * Rr ^ 2 * Dcs) - pvs * π * Rr ^ 2 * Dcs + 2 * π * Rr ^ 2 * (gsl - gs * cs) + 2 * π * Rr * Dcs * gs = Oml := by
  subst eOml eDcs
  field_simp
  ring

/-- With the crossover radius R* = 2·gs/dps, the critical distance equals cs·Rr·R*/(Rr + R*). -/
theorem critical_distance_in_terms_of_crossover_radius (gs Rr dps cs Dcs : ℝ) (hgs : 0 < gs) (hRr : 0 < Rr) (hdps : 0 < dps) (hcs : 0 < cs)
    (eDcs : Dcs = 2 * gs * cs / (dps + 2 * gs / Rr)) :
    Dcs = cs * Rr * (2 * gs / dps) / (Rr + 2 * gs / dps) := by
  subst eDcs
  field_simp

/-- The reciprocal of the critical distance is the sum of the reciprocals of the two lengths Rr·cs and 2·gs·cs/dps. -/
theorem reciprocal_critical_distance_eq_sum_of_reciprocals (gs Rr dps cs Dcs : ℝ) (hgs : 0 < gs) (hRr : 0 < Rr) (hdps : 0 < dps) (hcs : 0 < cs)
    (eDcs : Dcs = 2 * gs * cs / (dps + 2 * gs / Rr)) :
    1 / Dcs = 1 / (Rr * cs) + dps / (2 * gs * cs) := by
  subst eDcs
  field_simp
  ring

/-- At any gap width, the cost of the cylindrical interface divided by the sum of that cost and the pressure work equals Dcs/(Rr·cs). -/
theorem critical_distance_ratio_eq_interface_share_of_cost (gs Rr Dd dps cs Dcs : ℝ) (hgs : 0 < gs) (hRr : 0 < Rr) (hDd : 0 < Dd) (hdps : 0 < dps)
    (hcs : 0 < cs) (eDcs : Dcs = 2 * gs * cs / (dps + 2 * gs / Rr)) :
    Dcs / (Rr * cs) = 2 * π * Rr * Dd * gs / (2 * π * Rr * Dd * gs + π * Rr ^ 2 * Dd * dps) := by
  subst eDcs
  field_simp
  ring

/-- The force between the disks with vapour in the gap, defined as minus the derivative of the grand potential with respect to Dd, is −(π·Rr²·dps + 2π·Rr·gs). It is attractive and independent of Dd. -/
theorem force_between_disks_across_vapour_filled_gap (gs Rr Dd dps pvs Vt gsl cs : ℝ) (hgs : 0 < gs) (hRr : 0 < Rr) (hDd : 0 < Dd)
    (hdps : 0 < dps) (hpvs : 0 < pvs) (hVt : 0 < Vt) (hgsl : 0 < gsl) (hcs : 0 < cs) :
    -deriv (fun Dd ↦ (-(pvs + dps)) * (Vt - π * Rr ^ 2 * Dd) - pvs * π * Rr ^ 2 * Dd + 2 * π * Rr ^ 2 * (gsl - gs * cs) + 2 * π * Rr * Dd * gs) Dd = -(π * Rr ^ 2 * dps + 2 * π * Rr * gs) := by
  have hder : HasDerivAt (fun Dd ↦ (-(pvs + dps)) * (Vt - π * Rr ^ 2 * Dd) - pvs * π * Rr ^ 2 * Dd + 2 * π * Rr ^ 2 * (gsl - gs * cs) + 2 * π * Rr * Dd * gs) _ Dd :=
    ((((((hasDerivAt_id' _).const_mul (π * Rr ^ 2)).const_sub Vt).const_mul (-(pvs + dps))).fun_sub ((hasDerivAt_id' _).const_mul (pvs * π * Rr ^ 2))).add_const (2 * π * Rr ^ 2 * (gsl - gs * cs))).fun_add (((hasDerivAt_id' _).const_mul (2 * π * Rr)).mul_const gs)
  rw [hder.deriv]
  ring

/-- For the catenoid interface, the ratio 2·xx/cosh xx of gap width to disk radius has the derivative 2·(1 − xx·tanh xx)/cosh xx with respect to xx. -/
theorem derivative_of_catenoid_gap_to_radius_ratio (xx : ℝ) (hxx : 0 < xx) :
    deriv (fun xx ↦ 2 * xx / cosh xx) xx = 2 * (1 - xx * tanh xx) / cosh xx := by
  have hder : HasDerivAt (fun xx ↦ 2 * xx / cosh xx) _ xx :=
    ((hasDerivAt_id' _).const_mul 2).fun_div (hasDerivAt_id' _).cosh (by positivity)
  rw [hder.deriv]
  rw [Real.tanh_eq_sinh_div_cosh]
  field_simp

end CriticalDryingDistanceBetweenTwoHydrophobic
